import Mathlib

/-!
# Curvature and face stress of a plastically bent wafer after release

A flat (001) silicon wafer, initially free of stress, is bent equally in both in-plane directions by a uniform edge moment, and the moment is then removed. The material is ideally plastic, without hardening, and unloading is elastic. The bending reaches at least the yield curvature, at which the faces first yield.

q is the curvature under load divided by the yield curvature. d is the springback, the curvature lost on release, divided by the yield curvature. The bending moment of the loaded wafer gives the premise d = 3/2 − 1/(2q²). The difference q − d is then the remaining curvature in units of the yield curvature. The difference 1 − d is the remaining stress, in units of the yield stress and positive in tension, at the face that was in tension under load.
-/

open Real

namespace CurvatureAndFaceStressOfA

/-- The curvature left after release, in units of the yield curvature, equals (q − 1)²(2q + 1)/(2q²). -/
theorem permanent_curvature_factored (q d : ℝ) (hq : 0 < q) (ed : d = 3 / 2 - 1 / (2 * q ^ 2)) :
    q - d = (q - 1) ^ 2 * (2 * q + 1) / (2 * q ^ 2) := by
  subst ed
  field_simp
  ring

/-- After release, the stress at the face that was in tension under load is −(1 − 1/q²)/2 in units of the yield stress. -/
theorem residual_face_stress (q d : ℝ) (hq : 0 < q) (ed : d = 3 / 2 - 1 / (2 * q ^ 2)) :
    1 - d = (-(1 - 1 / q ^ 2)) / 2 := by
  subst ed
  ring

end CurvatureAndFaceStressOfA
